import Mathlib

/-!
# Gibbs energy of an oxide dissolving into a metal film

An oxide AOₙ dissolves into a metal film at fixed temperature T and pressure. The film is free of A and O at the start and exchanges no atoms with the gas. The oxide keeps its composition, and the dissolved atoms form a dilute solution that obeys Henry's law.

Here x is the number of dissolved A atoms per metal atom, and n is the number of O atoms per A atom in the oxide, so that n·x is the number of dissolved O atoms per metal atom. G is the standard Gibbs energy of dissolution per formula unit AOₙ, divided by kT, where k is the Boltzmann constant. Its standard states are the infinitely dilute solutions, extrapolated to one solute atom per metal atom. The Gibbs energy change of dissolution is counted from the clean film, per metal atom and in units of kT.
-/

open Real

namespace GibbsEnergyOfAnOxideDissolving

/-- For positive G, the derivative of the Gibbs energy change with respect to the dissolved amount x is G + log x + n log(n x). -/
theorem deriv_gibbs_energy_change_of_dissolution (x n G : ℝ) (hx : 0 < x) (hn : 0 < n) (hG : 0 < G) :
    deriv (fun x ↦ x * G + x * log x - x + n * x * log (n * x) - n * x) x = G + log x + n * log (n * x) := by
  have hder : HasDerivAt (fun x ↦ x * G + x * log x - x + n * x * log (n * x) - n * x) _ x :=
    (((((hasDerivAt_id' _).mul_const G).fun_add ((hasDerivAt_id' _).fun_mul ((hasDerivAt_id' _).log (by positivity)))).fun_sub (hasDerivAt_id' _)).fun_add (((hasDerivAt_id' _).const_mul n).fun_mul (((hasDerivAt_id' _).const_mul n).log (by positivity)))).fun_sub ((hasDerivAt_id' _).const_mul n)
  rw [hder.deriv]
  field_simp
  ring

/-- If the standard Gibbs energy of dissolution, divided by kT, has its equilibrium value −log x − n log(n x), the Gibbs energy change per metal atom is −(n + 1) x in units of kT. -/
theorem gibbs_energy_change_at_equilibrium (x n : ℝ) (hx : 0 < x) (hn : 0 < n) :
    x * ((-log x) - n * log (n * x)) + x * log x - x + n * x * log (n * x) - n * x = (-(n + 1)) * x := by
  ring

end GibbsEnergyOfAnOxideDissolving
